import Mathlib

/-!
# Recoil energy of a film atom struck by an ion fragment

A molecular ion such as N₂⁺ strikes a silicon nitride film and separates into atoms that keep its velocity. One such fragment, of mass m and speed v, hits a film atom of mass M that is at rest. The two atoms are treated as smooth spheres that repel each other along their line of centres, with a force proportional to their overlap. This line keeps its direction during contact and makes the angle phi, taken as positive, with the incoming velocity. The reduced mass of the pair is mr = m·M/(m + M). The impulse received by the film atom is 2·mr·v·cos phi, which is used here as a given expression.
-/

open Real

namespace RecoilEnergyOfAFilmAtom

/-- The kinetic energy that the impulse 2·mr·v·cos phi gives to a film atom at rest equals the fragment's kinetic energy m·v²/2 multiplied by 4·m·M/(m + M)² and by cos² phi. -/
theorem recoil_energy_from_impulse (m M v phi mr : ℝ) (hm : 0 < m) (hM : 0 < M) (hv : 0 < v) (hphi : 0 < phi)
    (emr : mr = m * M / (m + M)) :
    (2 * mr * v * cos phi) ^ 2 / (2 * M) = 4 * m * M / (m + M) ^ 2 * (m * v ^ 2 / 2) * (cos phi) ^ 2 := by
  subst emr
  field_simp
  ring

/-- The square of the total mass of fragment and film atom, minus four times the product of their masses, equals the square of their mass difference. -/
theorem total_mass_sq_sub_four_mul_masses_eq_mass_difference_sq (m M : ℝ) (hm : 0 < m) (hM : 0 < M) :
    (m + M) ^ 2 - 4 * m * M = (m - M) ^ 2 := by
  ring

end RecoilEnergyOfAFilmAtom
